import Mathlib

/-!
# Corner loss in marching squares: grid offsets of a rectangle and interpolated crossings

Marching squares joins boundary crossings on the edges of a square grid of spacing g by straight segments, cutting off corners. For a uniformly placed rectangle with grid-parallel sides and width at least g, r is the width's remainder modulo g. The distances from its left and right sides to the nearest grid lines inside it sum to r with probability r/g, otherwise to r+g.

For a single convex corner at (a,b), with 0<b<a<g, material fills X≤a, Y≤b. Linear interpolation of the signed distance between nodes puts the crossing on the corner cell's bottom edge at gb/(g+b−a) instead of a. Here U=a/g, V=b/g, xi is this crossing's position divided by g, and lossphi is the lost area divided by g². The variables m=1+V−U and t=V/m reparametrize (U,V).
-/

open Real

namespace CornerLossInMarchingSquaresGrid

/-- The two values r and r + g of the summed side-to-grid-line distances, weighted by r/g and 1 − r/g, have mean g. -/
theorem mean_offset_sum_eq_grid_spacing (g r : ℝ) (hg : 0 < g) (hr : 0 < r) :
    r / g * r + (1 - r / g) * (r + g) = g := by
  field_simp
  ring

/-- The two values r and r + g of the summed distances, weighted by r/g and 1 − r/g, have second moment g² + r(g − r). -/
theorem second_moment_of_offset_sum (g r : ℝ) (hg : 0 < g) (hr : 0 < r) :
    r / g * r ^ 2 + (1 - r / g) * (r + g) ^ 2 = g ^ 2 + r * (g - r) := by
  field_simp
  ring

/-- The true crossing position a minus the interpolated position gb/(g + b − a) equals (a − b)(g − a)/(g + b − a). -/
theorem interpolated_crossing_displacement (a b g : ℝ) (ha : 0 < a) (hb : 0 < b) (hg : 0 < g) (hne : g + b - a ≠ 0) :
    a - g * b / (g + b - a) = (a - b) * (g - a) / (g + b - a) := by
  field_simp
  ring

/-- With U = 1 − m + mt, V = mt and the interpolated crossing xi = V/(V + 1 − U), the scaled area loss lossphi = UV − xi·V/2 + (U − xi)/2 equals m(1 − m)t + m²t² − mt²/2 + (1 − m)(1 − t)/2. -/
theorem interpolated_corner_loss_reparametrized (m t U V xi lossphi : ℝ) (hm : 0 < m) (ht : 0 < t) (hne : V + 1 - U ≠ 0)
    (eU : U = 1 - m + m * t) (eV : V = m * t) (exi : xi = V / (V + 1 - U))
    (elossphi : lossphi = U * V - xi * V / 2 + (U - xi) / 2) :
    lossphi = m * (1 - m) * t + m ^ 2 * t ^ 2 - m * t ^ 2 / 2 + (1 - m) * (1 - t) / 2 := by
  subst elossphi exi eV eU
  field_simp
  ring

end CornerLossInMarchingSquaresGrid
